import Mathlib

/-!
# Double-layer repulsion and van der Waals attraction between slurry particles

Two equal spheres of radius b in a salt solution of permittivity ep repel through charged double layers and attract through non-retarded van der Waals forces (Hamaker constant Ah). Ions follow Boltzmann statistics; potentials are low and superpose linearly; the Derjaguin approximation applies. With inverse Debye length k and isolated-surface potential p, the pair energy at surface gap h is 2π·ep·b·p²·exp(−k·h) − Ah·b/(12h). With s = k·h and bb = Ah·k/(24π·ep·p²), the reduced energy, in units of 2π·ep·b·p², is exp(−s) − bb/s.

For two flat surfaces, g is the gap and x the distance from one of them. In the charge density of a salt of two monovalent ions, p instead denotes the local potential, nn the reservoir's ionic strength (mol/m³), qq the elementary charge, Nn Avogadro's constant and Th the thermal energy (Boltzmann's constant times temperature).
-/

open Real

namespace DoubleLayerRepulsionAndVanDer

/-- For a salt of two monovalent ions, the charge density −2·qq·Nn·nn·sinh(qq·p/Th) has the derivative −2·qq²·Nn·nn/Th with respect to the local potential p at p = 0. -/
theorem charge_density_slope_at_zero_potential (nn qq Th Nn : ℝ) (hnn : 0 < nn) (hqq : 0 < qq) (hTh : 0 < Th) (hNn : 0 < Nn) :
    deriv (fun p ↦ (-2) * qq * Nn * nn * sinh (qq * p / Th)) 0 = (-2) * qq ^ 2 * Nn * nn / Th := by
  have hder : HasDerivAt (fun p ↦ (-2) * qq * Nn * nn * sinh (qq * p / Th)) _ 0 :=
    (((hasDerivAt_id' _).const_mul qq).div_const Th).sinh.const_mul ((-2) * qq * Nn * nn)
  rw [hder.deriv]
  simp
  ring

/-- For the superposed potential of two identical flat surfaces a gap g apart, the surface charge density at x = 0, given by −ep times the slope of the potential there, equals ep·k·p·(1 − exp(−k·g)). -/
theorem surface_charge_of_superposed_potentials (g k p ep : ℝ) (hg : 0 < g) (hk : 0 < k) (hp : 0 < p) (hep : 0 < ep) :
    (-ep) * deriv (fun x ↦ p * exp ((-k) * x) + p * exp ((-k) * (g - x))) 0 = ep * k * p * (1 - exp ((-k) * g)) := by
  have hder : HasDerivAt (fun x ↦ p * exp ((-k) * x) + p * exp ((-k) * (g - x))) _ 0 :=
    (((hasDerivAt_id' _).const_mul (-k)).exp.const_mul p).fun_add ((((hasDerivAt_id' _).const_sub g).const_mul (-k)).exp.const_mul p)
  rw [hder.deriv]
  simp
  ring

/-- The pair energy of the spheres at the gap s/k, divided by 2π·ep·b·p², equals exp(−s) − bb/s, where bb stands for Ah·k/(24π·ep·p²). The radius b cancels. -/
theorem pair_energy_in_reduced_form (k p ep b Ah s : ℝ) (hk : 0 < k) (hp : 0 < p) (hep : 0 < ep) (hb : 0 < b) (hAh : 0 < Ah)
    (hs : 0 < s) :
    (2 * π * ep * b * p ^ 2 * exp ((-k) * (s / k)) - Ah * b / (12 * (s / k))) / (2 * π * ep * b * p ^ 2) = exp (-s) - Ah * k / (24 * π * ep * p ^ 2) / s := by
  field_simp
  ring

/-- The product s·exp(−s) of the reduced gap and the reduced repulsive energy has the derivative (1 − s)·exp(−s) with respect to s. -/
theorem deriv_gap_times_reduced_repulsion (s : ℝ) (hs : 0 < s) :
    deriv (fun s ↦ s * exp (-s)) s = (1 - s) * exp (-s) := by
  have hder : HasDerivAt (fun s ↦ s * exp (-s)) _ s :=
    (hasDerivAt_id' _).fun_mul (hasDerivAt_id' _).fun_neg.exp
  rw [hder.deriv]
  ring

/-- At a positive reduced gap s, the reduced energy exp(−s) − bb/s has the slope (bb − s²·exp(−s))/s². -/
theorem slope_of_reduced_energy (s bb : ℝ) (hs : 0 < s) (hbb : 0 < bb) :
    deriv (fun s ↦ exp (-s) - bb / s) s = (bb - s ^ 2 * exp (-s)) / s ^ 2 := by
  have hder : HasDerivAt (fun s ↦ exp (-s) - bb / s) _ s :=
    (hasDerivAt_id' _).fun_neg.exp.fun_sub ((hasDerivAt_const _ bb).fun_div (hasDerivAt_id' _) (by positivity))
  rw [hder.deriv]
  field_simp
  ring

/-- The product s²·exp(−s) of the squared reduced gap and the reduced repulsive energy has the derivative s·(2 − s)·exp(−s) with respect to s. -/
theorem deriv_gap_squared_times_reduced_repulsion (s : ℝ) (hs : 0 < s) :
    deriv (fun s ↦ s ^ 2 * exp (-s)) s = s * (2 - s) * exp (-s) := by
  have hder : HasDerivAt (fun s ↦ s ^ 2 * exp (-s)) _ s :=
    ((hasDerivAt_id' _).fun_pow 2).fun_mul (hasDerivAt_id' _).fun_neg.exp
  rw [hder.deriv]
  ring

/-- When bb is replaced by s²·exp(−s), the value that makes the slope vanish at s, the reduced energy at s equals (1 − s)·exp(−s). -/
theorem reduced_energy_at_stationary_point (s : ℝ) (hs : 0 < s) :
    exp (-s) - s ^ 2 * exp (-s) / s = (1 - s) * exp (-s) := by
  field_simp

end DoubleLayerRepulsionAndVanDer
